import Mathlib

/-!
# HCl roll-up ahead of a SiCl₄ front in a carbon bed

An initially clean carbon bed receives a constant feed of HCl and SiCl₄, dilute in an inert gas. Temperature, pressure and gas velocity are constant. Gas and carbon are in local Langmuir equilibrium, both chlorides compete for the same sites, and SiCl₄ is the more strongly held. Between the two fronts lies a plateau zone whose gas contains HCl but no SiCl₄.

k1 and k2 are the Langmuir constants of HCl and SiCl₄, and g1 and g2 are their gas concentrations, which in the first and last theorems are those of the feed. Dg = 1 + k1·g1 + k2·g2 is the reciprocal of the empty site fraction. xx is the HCl concentration in the plateau zone. The HCl balance across the SiCl₄ front reads k2·(g1 − xx)/Dg = k1·g1/Dg − k1·xx/(1 + k1·xx).
-/

open Real

namespace HclRollUpAheadOfA

/-- The right side minus the left side of the HCl balance across the SiCl₄ front, multiplied by Dg·(1 + k1·xx), equals a quadratic polynomial in the plateau concentration xx. -/
theorem hcl_balance_cleared_of_denominators_eq_quadratic (k1 k2 g1 g2 xx Dg : ℝ) (hk1 : 0 < k1) (hk2 : 0 < k2) (hg1 : 0 < g1) (hg2 : 0 < g2)
    (hxx : 0 < xx) (eDg : Dg = 1 + k1 * g1 + k2 * g2) :
    (k1 * g1 / Dg - k1 * xx / (1 + k1 * xx) - k2 * (g1 - xx) / Dg) * Dg * (1 + k1 * xx) = k1 * k2 * xx ^ 2 + (k2 - k1 - k1 * k2 * (g1 + g2)) * xx - (k2 - k1) * g1 := by
  subst eDg
  field_simp
  ring

/-- The derivative of the site fraction held by HCl with respect to the HCl concentration is k1·(1 + k2·g2)/Dg². -/
theorem deriv_hcl_coverage_wrt_hcl_concentration (k1 k2 g1 g2 Dg : ℝ) (hk1 : 0 < k1) (hk2 : 0 < k2) (hg1 : 0 < g1) (hg2 : 0 < g2)
    (eDg : Dg = 1 + k1 * g1 + k2 * g2) :
    deriv (fun g1 ↦ k1 * g1 / (1 + k1 * g1 + k2 * g2)) g1 = k1 * (1 + k2 * g2) / Dg ^ 2 := by
  subst eDg
  have hder : HasDerivAt (fun g1 ↦ k1 * g1 / (1 + k1 * g1 + k2 * g2)) _ g1 :=
    ((hasDerivAt_id' _).const_mul k1).fun_div ((((hasDerivAt_id' _).const_mul k1).const_add 1).add_const (k2 * g2)) (by positivity)
  rw [hder.deriv]
  ring

/-- The derivative of the site fraction held by HCl with respect to the SiCl₄ concentration is −k1·k2·g1/Dg². -/
theorem deriv_hcl_coverage_wrt_sicl4_concentration (k1 k2 g1 g2 Dg : ℝ) (hk1 : 0 < k1) (hk2 : 0 < k2) (hg1 : 0 < g1) (hg2 : 0 < g2)
    (eDg : Dg = 1 + k1 * g1 + k2 * g2) :
    deriv (fun g2 ↦ k1 * g1 / (1 + k1 * g1 + k2 * g2)) g2 = (-k1) * k2 * g1 / Dg ^ 2 := by
  subst eDg
  have hder : HasDerivAt (fun g2 ↦ k1 * g1 / (1 + k1 * g1 + k2 * g2)) _ g2 :=
    (hasDerivAt_const _ (k1 * g1)).fun_div (((hasDerivAt_id' _).const_mul k2).const_add (1 + k1 * g1)) (by positivity)
  rw [hder.deriv]
  ring

/-- The derivative of the site fraction held by SiCl₄ with respect to the HCl concentration is −k1·k2·g2/Dg². -/
theorem deriv_sicl4_coverage_wrt_hcl_concentration (k1 k2 g1 g2 Dg : ℝ) (hk1 : 0 < k1) (hk2 : 0 < k2) (hg1 : 0 < g1) (hg2 : 0 < g2)
    (eDg : Dg = 1 + k1 * g1 + k2 * g2) :
    deriv (fun g1 ↦ k2 * g2 / (1 + k1 * g1 + k2 * g2)) g1 = (-k1) * k2 * g2 / Dg ^ 2 := by
  subst eDg
  have hder : HasDerivAt (fun g1 ↦ k2 * g2 / (1 + k1 * g1 + k2 * g2)) _ g1 :=
    (hasDerivAt_const _ (k2 * g2)).fun_div ((((hasDerivAt_id' _).const_mul k1).const_add 1).add_const (k2 * g2)) (by positivity)
  rw [hder.deriv]
  ring

/-- The derivative of the site fraction held by SiCl₄ with respect to the SiCl₄ concentration is k2·(1 + k1·g1)/Dg². -/
theorem deriv_sicl4_coverage_wrt_sicl4_concentration (k1 k2 g1 g2 Dg : ℝ) (hk1 : 0 < k1) (hk2 : 0 < k2) (hg1 : 0 < g1) (hg2 : 0 < g2)
    (eDg : Dg = 1 + k1 * g1 + k2 * g2) :
    deriv (fun g2 ↦ k2 * g2 / (1 + k1 * g1 + k2 * g2)) g2 = k2 * (1 + k1 * g1) / Dg ^ 2 := by
  subst eDg
  have hder : HasDerivAt (fun g2 ↦ k2 * g2 / (1 + k1 * g1 + k2 * g2)) _ g2 :=
    ((hasDerivAt_id' _).const_mul k2).fun_div (((hasDerivAt_id' _).const_mul k2).const_add (1 + k1 * g1)) (by positivity)
  rw [hder.deriv]
  ring

/-- The factor (k2 − k1)/Dg of the plateau duration has the derivative (1 + k1·g1 + k1·g2)/Dg² with respect to the Langmuir constant k2 of SiCl₄, at fixed k1 and fixed feed. -/
theorem deriv_plateau_duration_factor_wrt_sicl4_langmuir_constant (k1 k2 g1 g2 Dg : ℝ) (hk1 : 0 < k1) (hk2 : 0 < k2) (hg1 : 0 < g1) (hg2 : 0 < g2)
    (eDg : Dg = 1 + k1 * g1 + k2 * g2) :
    deriv (fun k2 ↦ (k2 - k1) / (1 + k1 * g1 + k2 * g2)) k2 = (1 + k1 * g1 + k1 * g2) / Dg ^ 2 := by
  subst eDg
  have hder : HasDerivAt (fun k2 ↦ (k2 - k1) / (1 + k1 * g1 + k2 * g2)) _ k2 :=
    ((hasDerivAt_id' _).sub_const k1).fun_div (((hasDerivAt_id' _).mul_const g2).const_add (1 + k1 * g1)) (by positivity)
  rw [hder.deriv]
  ring

end HclRollUpAheadOfA
